import Mathlib

/-!
# Unequal amine reactivity in an epoxy-amine network: branching probability and primary-to-secondary amine kinetics

A diamine with two NH₂ groups cures with a diepoxide. Only N–H and epoxide react, finite branches contain no loops, and each molecule's two ends react independently and alike.

Let p be the conversion of amine hydrogens. Then m is the fraction of doubly reacted nitrogens divided by p² (equal reactivity gives m = 1), and y is the probability that an amine-hydrogen site carries an arm to the infinite network. Entering a diamine through a bond, the nitrogen's other site gives no infinite arm with probability 1 − my, and the second nitrogen with probability 1 − 2y + my².

A secondary-amine hydrogen reacts kap times as fast as a primary one; s is time scaled by the primary rate per hydrogen, including the epoxide concentration. The fractions of nitrogens with zero and one reacted hydrogens are n0 and n1.
-/

open Real

namespace UnequalAmineReactivityInAnEpoxy

/-- For positive y and m, the probability 1 − (1 − my)(1 − 2y + my²) that a diamine entered through a bond has an infinite arm at one or more of its other three sites equals y(2 + m − 3my + m²y²). -/
theorem infinite_arm_probability_factors (y m : ℝ) (hy : 0 < y) (hm : 0 < m) :
    1 - (1 - m * y) * (1 - 2 * y + m * y ^ 2) = y * (2 + m - 3 * m * y + m ^ 2 * y ^ 2) := by
  ring

/-- For s > 0, kap > 0 and kap ≠ 2, with n0 = exp(−2s), the fraction of singly reacted nitrogens n1 = 2(exp(−kap·s) − exp(−2s))/(2 − kap) satisfies the rate equation dn1/ds = 2·n0 − kap·n1. -/
theorem singly_reacted_nitrogen_fraction_satisfies_rate_equation (s kap n0 n1 : ℝ) (hs : 0 < s) (hkap : 0 < kap) (hne : 2 - kap ≠ 0)
    (en0 : n0 = exp ((-2) * s))
    (en1 : n1 = 2 * (exp ((-kap) * s) - exp ((-2) * s)) / (2 - kap)) :
    deriv (fun s ↦ 2 * (exp ((-kap) * s) - exp ((-2) * s)) / (2 - kap)) s = 2 * n0 - kap * n1 := by
  subst en1 en0
  have hder : HasDerivAt (fun s ↦ 2 * (exp ((-kap) * s) - exp ((-2) * s)) / (2 - kap)) _ s :=
    ((((hasDerivAt_id' _).const_mul (-kap)).exp.fun_sub ((hasDerivAt_id' _).const_mul (-2)).exp).const_mul 2).div_const (2 - kap)
  rw [hder.deriv]
  field_simp
  ring

end UnequalAmineReactivityInAnEpoxy
